import Mathlib

/-!
# Ligand number and ligand balance for a metal ion with two complexes

A bath at equilibrium contains a dissolved metal as free ion M and as the complexes ML and ML₂, where L is the fully deprotonated ligand. Unbound ligand occurs as L, HL, H₂L and H₃L. Activity coefficients are constant, and concentrations are divided by 1 mol/L.

x is the concentration of free L, and b1 and b2 are the cumulative stability constants of ML and ML₂. al is the ratio of total dissolved metal to free M, nbar the mean number of ligands per dissolved metal ion, and vr the variance of that number. hh is the concentration of H⁺, and k1, k2, k3 are the acid constants of H₃L, H₂L and HL. pp is the ratio of total unbound ligand to free L. cm is the total dissolved metal, cl the total ligand put into the bath, and bal the total ligand, unbound and bound, computed from x.
-/

open Real

namespace LigandNumberAndLigandBalanceFor

/-- The derivative of ln al with respect to x, multiplied by x, equals the mean number of ligands per dissolved metal ion. -/
theorem log_slope_of_metal_ratio_eq_mean_ligand_number (x b1 b2 al nbar : ℝ) (hx : 0 < x) (hb1 : 0 < b1) (hb2 : 0 < b2)
    (eal : al = 1 + b1 * x + b2 * x ^ 2) (enbar : nbar = (b1 * x + 2 * b2 * x ^ 2) / al) :
    x * deriv (fun x ↦ log (1 + b1 * x + b2 * x ^ 2)) x = nbar := by
  subst enbar eal
  have hder : HasDerivAt (fun x ↦ log (1 + b1 * x + b2 * x ^ 2)) _ x :=
    ((((hasDerivAt_id' _).const_mul b1).const_add 1).fun_add (((hasDerivAt_id' _).fun_pow 2).const_mul b2)).log (by positivity)
  rw [hder.deriv]
  ring

/-- The variance of the number of ligands per dissolved metal ion equals (b1·x + 4·b2·x² + b1·b2·x³)/al². -/
theorem ligand_number_variance_eq_single_fraction (x b1 b2 al nbar vr : ℝ) (hx : 0 < x) (hb1 : 0 < b1) (hb2 : 0 < b2)
    (eal : al = 1 + b1 * x + b2 * x ^ 2) (enbar : nbar = (b1 * x + 2 * b2 * x ^ 2) / al)
    (evr : vr = (b1 * x + 4 * b2 * x ^ 2) / al - nbar ^ 2) :
    vr = (b1 * x + 4 * b2 * x ^ 2 + b1 * b2 * x ^ 3) / al ^ 2 := by
  subst evr enbar eal
  field_simp
  ring

/-- The total ligand computed from x minus the total put into the bath, multiplied by al, equals a cubic polynomial in the free ligand concentration x. -/
theorem ligand_balance_difference_mul_eq_cubic (x hh k1 k2 k3 b1 b2 cm cl al nbar pp bal : ℝ) (hx : 0 < x) (hhh : 0 < hh) (hk1 : 0 < k1)
    (hk2 : 0 < k2) (hk3 : 0 < k3) (hb1 : 0 < b1) (hb2 : 0 < b2) (hcm : 0 < cm) (hcl : 0 < cl)
    (eal : al = 1 + b1 * x + b2 * x ^ 2) (enbar : nbar = (b1 * x + 2 * b2 * x ^ 2) / al)
    (epp : pp = 1 + hh / k3 + hh ^ 2 / (k2 * k3) + hh ^ 3 / (k1 * k2 * k3))
    (ebal : bal = x * pp + cm * nbar) :
    (bal - cl) * al = pp * b2 * x ^ 3 + (pp * b1 - cl * b2 + 2 * cm * b2) * x ^ 2 + (pp - cl * b1 + cm * b1) * x - cl := by
  subst ebal epp enbar eal
  field_simp
  ring

end LigandNumberAndLigandBalanceFor
